import Mathlib

/-!
# Dirichlet kinetic energy on an interval and the Cooper-pair box

A particle of mass m moves on an interval of length L > 0, with position x; hb is the reduced Planck constant ħ. The Dirichlet kinetic energy acts on wave functions vanishing at both ends, and its levels are taken as given: ħ²π²n²/(2mL²), with n = 1, 2, … (n is any real number in the theorem). The square of a self-adjoint momentum operator instead requires ψ(L) = exp(iθ)ψ(0) and ψ′(L) = exp(iθ)ψ′(0) for a real phase θ. The polynomial w(x) = x(L − x)², which vanishes at both ends, serves to compare these boundary conditions.

In a Cooper-pair box the coordinate is the superconducting phase, so the interval has length 2π. Ec is the charging energy e²/(2C), with elementary charge e and capacitance C. The correspondence ħ²/(2m) = 4·Ec gives m = hb²/(8·Ec).
-/

open Real

namespace DirichletKineticEnergyOnAnInterval

/-- The derivative of w(x) = x(L − x)² with respect to x equals L² at the left end x = 0. -/
theorem trial_polynomial_slope_at_left_end (L : ℝ) (hL : 0 < L) :
    deriv (fun x ↦ x * (L - x) ^ 2) 0 = L ^ 2 := by
  have hder : HasDerivAt (fun x ↦ x * (L - x) ^ 2) _ 0 :=
    (hasDerivAt_id' _).fun_mul (((hasDerivAt_id' _).const_sub L).fun_pow 2)
  rw [hder.deriv]
  ring

/-- The derivative of w(x) = x(L − x)² with respect to x vanishes at the right end x = L. -/
theorem trial_polynomial_slope_vanishes_at_right_end (L : ℝ) (hL : 0 < L) :
    deriv (fun x ↦ x * (L - x) ^ 2) L = 0 := by
  have hder : HasDerivAt (fun x ↦ x * (L - x) ^ 2) _ L :=
    (hasDerivAt_id' _).fun_mul (((hasDerivAt_id' _).const_sub L).fun_pow 2)
  rw [hder.deriv]
  ring

/-- With mass m = hb²/(8·Ec) and interval length L = 2π, the Dirichlet level expression hb²π²n²/(2mL²) equals Ec·n². -/
theorem dirichlet_level_formula_in_terms_of_charging_energy (hb Ec n : ℝ) (hhb : 0 < hb) (hEc : 0 < Ec) :
    hb ^ 2 * π ^ 2 * n ^ 2 / (2 * (hb ^ 2 / (8 * Ec)) * (2 * π) ^ 2) = Ec * n ^ 2 := by
  field_simp
  ring

end DirichletKineticEnergyOnAnInterval
